import Mathlib

/-!
# Phonon factors and the Raman amplitude in spin-lattice relaxation

A defect spin in a crystal relaxes by exchanging energy with harmonic phonons in thermal equilibrium. The phonons follow the Debye model with three branches of common velocity v, and the defect couples linearly to the local displacement gradient. hb is the reduced Planck constant ħ, rho the density of the crystal, Vol its volume and om the angular frequency ω of a phonon mode. x is the phonon energy divided by the thermal energy, ħω/kT.

In the two-phonon Raman process, one phonon is absorbed and another of the same energy En = ħω is emitted. De is the energy of the intermediate level above the pair of spin states. u and w are the products of the two electronic matrix elements through this level, u for absorption first and w for emission first, both taken as positive real numbers.
-/

open Real

namespace PhononFactorsAndTheRamanAmplitude

/-- The squared coupling coefficient of a mode, ħω/(2ρ·Vol·v²), times the Debye mode density equals 3ħω³/(4π²ρv⁵). The product grows as the cube of the frequency and does not depend on the crystal volume. -/
theorem coupling_sq_mul_debye_mode_density (hb rho Vol v om : ℝ) (hhb : 0 < hb) (hrho : 0 < rho) (hVol : 0 < Vol) (hv : 0 < v)
    (hom : 0 < om) :
    hb * om / (2 * rho * Vol * v ^ 2) * (3 * Vol * om ^ 2 / (2 * π ^ 2 * v ^ 3)) = 3 * hb * om ^ 3 / (4 * π ^ 2 * rho * v ^ 5) := by
  field_simp
  ring

/-- For the equilibrium phonon occupation n = 1/(eˣ − 1), the product n(n + 1) equals eˣ/(eˣ − 1)². -/
theorem phonon_occupation_mul_occupation_add_one (x : ℝ) (hx : 0 < x) (hne : exp x - 1 ≠ 0) (hne1 : (exp x - 1) ^ 2 ≠ 0) :
    1 / (exp x - 1) * (1 / (exp x - 1) + 1) = exp x / (exp x - 1) ^ 2 := by
  field_simp
  ring

/-- Away from resonance, the absorption-first and emission-first terms of the Raman amplitude combine into one fraction with denominator En² − De². In its numerator, the phonon energy multiplies the difference u − w and the level energy multiplies the sum u + w. -/
theorem raman_amplitude_over_common_denominator (u w En De : ℝ) (hu : 0 < u) (hw : 0 < w) (hEn : 0 < En) (hDe : 0 < De)
    (hne : En - De ≠ 0) (hne1 : En ^ 2 - De ^ 2 ≠ 0) :
    u / (En - De) - w / (En + De) = (En * (u - w) + De * (u + w)) / (En ^ 2 - De ^ 2) := by
  field_simp
  ring

end PhononFactorsAndTheRamanAmplitude
